import Mathlib

/-!
# Overlap repulsion of two closed shells in a two-orbital model

Two identical atoms each bring one real normalised orbital and two electrons; the energy sums the occupied one-electron levels. s is the overlap, en the distance-independent on-site energy, hh the off-diagonal Hamiltonian element, tt = hh−en·s the coupling, Ep and Em the even and odd levels, dEg the interaction energy, bb the bond integral. Proportional coupling means tt = −k·s with constant positive k.

In the derivative theorems, x is the distance, Sg the overlap, taken as exp(−y·x)/2 with decay exponent y, and Lp the even level; primes denote d/dx.

The last two theorems concern Slater 2pσ orbitals with exponent ζ, positive lobes facing, at distance R. In the first, y = R, xi = (r_a+r_b)/R and eta = (r_a−r_b)/R, with r_a, r_b a point's distances from the atoms. In the second, x = ζR, Sx is the overlap and Qx its polynomial factor.
-/

open Real

namespace OverlapRepulsionOfTwoClosedShells

/-- For positive overlap, the even level (en + hh)/(1 + s) equals the on-site energy plus tt/(1 + s). -/
theorem even_level_in_terms_of_coupling (s en hh Ep tt : ℝ) (hs : 0 < s) (eEp : Ep = (en + hh) / (1 + s))
    (ett : tt = hh - en * s) :
    Ep = en + tt / (1 + s) := by
  subst ett eEp
  field_simp
  ring

/-- For positive overlap s ≠ 1, the odd level (en − hh)/(1 − s) equals the on-site energy minus tt/(1 − s). -/
theorem odd_level_in_terms_of_coupling (s en hh Em tt : ℝ) (hs : 0 < s) (hne : 1 - s ≠ 0) (eEm : Em = (en - hh) / (1 - s))
    (ett : tt = hh - en * s) :
    Em = en - tt / (1 - s) := by
  subst ett eEm
  field_simp
  ring

/-- For positive overlap s ≠ 1, the energy of two electrons in each level, minus the energy 4·en of the separated atoms, equals 4s(en·s − hh)/(1 − s²). -/
theorem closed_shell_interaction_energy (s en hh Em Ep dEg : ℝ) (hs : 0 < s) (hne : 1 - s ≠ 0) (hne1 : 1 - s ^ 2 ≠ 0)
    (eEm : Em = (en - hh) / (1 - s)) (eEp : Ep = (en + hh) / (1 + s))
    (edEg : dEg = 4 * s * (en * s - hh) / (1 - s ^ 2)) :
    2 * (Ep + Em) - 4 * en = dEg := by
  subst edEg eEp eEm
  field_simp
  ring

/-- For positive overlap s ≠ 1, the closed-shell interaction energy equals −4·s·bb, where bb = tt/(1 − s²) is the bond integral. -/
theorem interaction_energy_eq_neg_four_overlap_mul_bond_integral (s en hh tt bb dEg : ℝ) (hs : 0 < s) (hne : 1 - s ^ 2 ≠ 0) (ett : tt = hh - en * s)
    (ebb : bb = tt / (1 - s ^ 2)) (edEg : dEg = 4 * s * (en * s - hh) / (1 - s ^ 2)) :
    dEg = (-4) * s * bb := by
  subst edEg ebb ett
  ring

/-- With proportional coupling, hh = (en − k)s, and positive overlap s ≠ 1, the closed-shell interaction energy equals 4k·s²/(1 − s²). -/
theorem interaction_energy_for_proportional_coupling (s en k : ℝ) (hs : 0 < s) (hk : 0 < k) (hne : 1 - s ^ 2 ≠ 0) :
    4 * s * (en * s - (en - k) * s) / (1 - s ^ 2) = 4 * k * s ^ 2 / (1 - s ^ 2) := by
  ring

/-- With proportional coupling and positive overlap s ≠ 1, the closed-shell interaction energy equals 4(1 − s²)/k times the square of k·s/(1 − s²), which is minus the bond integral. -/
theorem interaction_energy_via_squared_bond_integral (s en k : ℝ) (hs : 0 < s) (hk : 0 < k) (hne : 1 - s ^ 2 ≠ 0) :
    4 * s * (en * s - (en - k) * s) / (1 - s ^ 2) = 4 * (k * s / (1 - s ^ 2)) ^ 2 * (1 - s ^ 2) / k := by
  field_simp
  ring

/-- With proportional coupling and the overlap Sg = exp(−y·x)/2, the derivative of the even level with respect to distance has the Hellmann–Feynman form ((en − k)·Sg′ − Lp·Sg′)/(1 + Sg). -/
theorem even_level_hellmann_feynman_for_exponential_overlap (en k x y Sg Lp : ℝ) (hk : 0 < k) (hx : 0 < x) (hy : 0 < y)
    (eSg : Sg = exp ((-y) * x) / 2) (eLp : Lp = (en + (en - k) * Sg) / (1 + Sg)) :
    deriv (fun x ↦ (en + (en - k) * (exp ((-y) * x) / 2)) / (1 + exp ((-y) * x) / 2)) x = ((en - k) * deriv (fun x ↦ exp ((-y) * x) / 2) x - Lp * deriv (fun x ↦ exp ((-y) * x) / 2) x) / (1 + Sg) := by
  subst eLp eSg
  have hder1 : HasDerivAt (fun x ↦ (en + (en - k) * (exp ((-y) * x) / 2)) / (1 + exp ((-y) * x) / 2)) _ x :=
    (((((hasDerivAt_id' _).const_mul (-y)).exp.div_const 2).const_mul (en - k)).const_add en).fun_div ((((hasDerivAt_id' _).const_mul (-y)).exp.div_const 2).const_add 1) (by positivity)
  have hder2 : HasDerivAt (fun x ↦ exp ((-y) * x) / 2) _ x :=
    ((hasDerivAt_id' _).const_mul (-y)).exp.div_const 2
  rw [hder1.deriv, hder2.deriv]
  field_simp

/-- With proportional coupling and the overlap Sg = exp(−y·x)/2, the derivative of the even level with respect to distance is −k·Sg′/(1 + Sg)². -/
theorem even_level_derivative_for_exponential_overlap (en k x y Sg : ℝ) (hk : 0 < k) (hx : 0 < x) (hy : 0 < y) (eSg : Sg = exp ((-y) * x) / 2) :
    deriv (fun x ↦ (en + (en - k) * (exp ((-y) * x) / 2)) / (1 + exp ((-y) * x) / 2)) x = (-k) * deriv (fun x ↦ exp ((-y) * x) / 2) x / (1 + Sg) ^ 2 := by
  subst eSg
  have hder1 : HasDerivAt (fun x ↦ (en + (en - k) * (exp ((-y) * x) / 2)) / (1 + exp ((-y) * x) / 2)) _ x :=
    (((((hasDerivAt_id' _).const_mul (-y)).exp.div_const 2).const_mul (en - k)).const_add en).fun_div ((((hasDerivAt_id' _).const_mul (-y)).exp.div_const 2).const_add 1) (by positivity)
  have hder2 : HasDerivAt (fun x ↦ exp ((-y) * x) / 2) _ x :=
    ((hasDerivAt_id' _).const_mul (-y)).exp.div_const 2
  rw [hder1.deriv, hder2.deriv]
  ring

/-- With proportional coupling and the overlap Sg = exp(−y·x)/2, the derivative of the odd level with respect to distance is k·Sg′/(1 − Sg)². -/
theorem odd_level_derivative_for_exponential_overlap (en k x y Sg : ℝ) (hk : 0 < k) (hx : 0 < x) (hy : 0 < y)
    (hne : 1 - exp ((-y) * x) / 2 ≠ 0) (hne1 : (1 - Sg) ^ 2 ≠ 0)
    (eSg : Sg = exp ((-y) * x) / 2) :
    deriv (fun x ↦ (en - (en - k) * (exp ((-y) * x) / 2)) / (1 - exp ((-y) * x) / 2)) x = k * deriv (fun x ↦ exp ((-y) * x) / 2) x / (1 - Sg) ^ 2 := by
  subst eSg
  have hder1 : HasDerivAt (fun x ↦ (en - (en - k) * (exp ((-y) * x) / 2)) / (1 - exp ((-y) * x) / 2)) _ x :=
    (((((hasDerivAt_id' _).const_mul (-y)).exp.div_const 2).const_mul (en - k)).const_sub en).fun_div ((((hasDerivAt_id' _).const_mul (-y)).exp.div_const 2).const_sub 1) hne
  have hder2 : HasDerivAt (fun x ↦ exp ((-y) * x) / 2) _ x :=
    ((hasDerivAt_id' _).const_mul (-y)).exp.div_const 2
  rw [hder1.deriv, hder2.deriv]
  ring

/-- With r_a = y(xi + eta)/2 and r_b = y(xi − eta)/2, the axial coordinate (r_a² − r_b² + y²)/(2y), measured from atom a, equals y(1 + xi·eta)/2. -/
theorem axial_coordinate_in_prolate_spheroidal_coordinates (eta y xi : ℝ) (hy : 0 < y) (hxi : 0 < xi) :
    ((y * (xi + eta) / 2) ^ 2 - (y * (xi - eta) / 2) ^ 2 + y ^ 2) / (2 * y) = y * (1 + xi * eta) / 2 := by
  field_simp
  ring

/-- For x > 0, the expression (x⁵/16)·exp(−x)·(16/(15x) + 32/(15x²) − 16/(5x³) − 16/x⁴ − 16/x⁵) for the 2pσ overlap simplifies to exp(−x)·(x⁴ + 2x³ − 3x² − 15x − 15)/15. -/
theorem two_p_sigma_overlap_terms_collect_to_quartic (x Qx Sx : ℝ) (hx : 0 < x) (eQx : Qx = x ^ 4 + 2 * x ^ 3 - 3 * x ^ 2 - 15 * x - 15)
    (eSx : Sx = exp (-x) * Qx / 15) :
    x ^ 5 / 16 * exp (-x) * (16 / (15 * x) + 32 / (15 * x ^ 2) - 16 / (5 * x ^ 3) - 16 / x ^ 4 - 16 / x ^ 5) = Sx := by
  subst eSx eQx
  field_simp
  ring

end OverlapRepulsionOfTwoClosedShells
